import Mathlib

/-!
# Energy release rate of a straight-sided buckle in a compressed film

A thin, linear elastic, isotropic film on a rigid support has separated from it along a long straight strip and is clamped at both edges. Nothing varies along the strip, slopes are small, and the film has buckled into its state of lowest energy. Here b is the half-width of the strip, t the film thickness, Y the plane-strain modulus E/(1 − ν²) with Young's modulus E and Poisson ratio ν, and S the magnitude of the compressive stress in the flat film. The critical stress for buckling is sc = (π²/12)·Y·(t/b)², and a stands for the ratio sc/S. The energy per unit length of strip, relative to the flat film, is taken as −b·t·(S − sc)²/Y. Gtext is the energy release rate at one edge, per unit area of newly separated interface.
-/

open Real

namespace EnergyReleaseRateOfAStraight

/-- Minus half the derivative of the buckled film's energy per unit length with respect to the half-width b, at fixed stress, thickness and modulus, equals S²t/(2Y) · (1 − sc/S)(1 + 3sc/S). The critical stress varies with b in this derivative. -/
theorem release_rate_eq_neg_half_deriv_buckle_energy (b t Y S sc Gtext : ℝ) (hb : 0 < b) (ht : 0 < t) (hY : 0 < Y) (hS : 0 < S)
    (esc : sc = π ^ 2 / 12 * Y * (t / b) ^ 2)
    (eGtext : Gtext = S ^ 2 * t / (2 * Y) * (1 - sc / S) * (1 + 3 * sc / S)) :
    (-deriv (fun b ↦ (-b) * t * (S - π ^ 2 / 12 * Y * (t / b) ^ 2) ^ 2 / Y) b) / 2 = Gtext := by
  subst eGtext esc
  have hder : HasDerivAt (fun b ↦ (-b) * t * (S - π ^ 2 / 12 * Y * (t / b) ^ 2) ^ 2 / Y) _ b :=
    (((hasDerivAt_id' _).fun_neg.mul_const t).fun_mul ((((((hasDerivAt_const _ t).fun_div (hasDerivAt_id' _) (by positivity)).fun_pow 2).const_mul (π ^ 2 / 12 * Y)).const_sub S).fun_pow 2)).div_const Y
  rw [hder.deriv]
  grind

/-- The energy release rate in units of S²t/(2Y), written as (1 − a)(1 + 3a), equals 4/3 minus three times the square of a − 1/3. -/
theorem scaled_release_rate_eq_four_thirds_sub_square (a : ℝ) (ha : 0 < a) :
    (1 - a) * (1 + 3 * a) = 4 / 3 - 3 * (a - 1 / 3) ^ 2 := by
  ring

end EnergyReleaseRateOfAStraight
